import Mathlib

/-!
# Iron–boron pairing kinetics and the trapezoidal step factor

In a spatially uniform model of boron-doped silicon, each iron atom is either paired with boron (fraction p) or free (fraction 1 − p). Temperature and free boron concentration are fixed. Pairs dissociate with rate constant a > 0 and form with pseudo-first-order rate constant b > 0, so dp/dt = −a·p + b·(1 − p), where t is time. Initially all iron is paired. The deviation of p from its equilibrium value b/(a + b) decays at the rate λ = a + b.

When the equation is integrated by the trapezoidal rule with a constant time step h, each step multiplies this deviation by R(z) = (1 − z/2)/(1 + z/2), where z = λh is the dimensionless step parameter. This factor is taken as given. In the theorems, x and y each stand for z.
-/

open Real

namespace IronBoronPairingKineticsAndThe

/-- For t > 0, the paired fraction p(t) = b/(a + b) + a/(a + b)·exp(−(a + b)t) satisfies the rate equation dp/dt = −a·p + b·(1 − p). -/
theorem paired_fraction_satisfies_rate_equation (a b t : ℝ) (ha : 0 < a) (hb : 0 < b) (ht : 0 < t) :
    deriv (fun t ↦ b / (a + b) + a / (a + b) * exp ((-(a + b)) * t)) t = (-a) * (b / (a + b) + a / (a + b) * exp ((-(a + b)) * t)) + b * (1 - b / (a + b) - a / (a + b) * exp ((-(a + b)) * t)) := by
  have hder : HasDerivAt (fun t ↦ b / (a + b) + a / (a + b) * exp ((-(a + b)) * t)) _ t :=
    (((hasDerivAt_id' _).const_mul (-(a + b))).exp.const_mul (a / (a + b))).const_add (b / (a + b))
  rw [hder.deriv]
  field_simp
  ring

/-- For a step parameter x > 0, (1 + R(x))/2 = 1/(1 + x/2). The left side is the mean of two successive trapezoidal deviations from equilibrium, relative to the first of them. -/
theorem mean_of_one_and_trapezoidal_factor (x : ℝ) (hx : 0 < x) :
    (1 + (1 - x / 2) / (1 + x / 2)) / 2 = 1 / (1 + x / 2) := by
  field_simp
  ring

/-- For a step parameter y > 0, the trapezoidal factors at 4/y and at y are negatives of each other: R(4/y) = −R(y). -/
theorem trapezoidal_factor_changes_sign_under_four_over_z (y : ℝ) (hy : 0 < y) :
    (1 - 4 / y / 2) / (1 + 4 / y / 2) = (-(1 - y / 2)) / (1 + y / 2) := by
  field_simp
  ring

end IronBoronPairingKineticsAndThe
